import Mathlib

/-!
# Radiance through an isothermal SF₆ layer and the thin-layer error bound

A plane, isothermal, non-scattering SF₆ layer in local thermodynamic equilibrium lies above a black surface; nothing else absorbs. At a fixed wavenumber, Bs and Ba are the Planck radiances at the surface and layer temperatures. An upward ray has direction cosine u relative to the vertical. In the first two theorems, t is the vertical optical depth counted upward from the surface, and the ray's radiance there is Iray = Bs·exp(−t/u) + Ba·(1 − exp(−t/u)).

In the last theorem, t is the vertical optical depth of the whole layer (column density times absorption cross section). The thin-layer approximation replaces the absorbed fraction of an isotropic upward flux by 2t. For 0 < t ≤ 2, this overestimates that fraction by at most ε(t)·2t, where ε(t) = (t/2)(1 + ln(2/t)); this bound is not proved here.
-/

open Real

namespace RadianceThroughAnIsothermalSfLayer

/-- The radiance Iray = Bs·exp(−t/u) + Ba·(1 − exp(−t/u)) of a slanted ray satisfies the radiative transfer equation u·dIray/dt = Ba − Iray for t > 0. -/
theorem ray_radiance_satisfies_transfer_equation (t u Bs Ba Iray : ℝ) (ht : 0 < t) (hu : 0 < u) (hBs : 0 < Bs) (hBa : 0 < Ba)
    (eIray : Iray = Bs * exp ((-t) / u) + Ba * (1 - exp ((-t) / u))) :
    u * deriv (fun t ↦ Bs * exp ((-t) / u) + Ba * (1 - exp ((-t) / u))) t = Ba - Iray := by
  subst eIray
  have hder : HasDerivAt (fun t ↦ Bs * exp ((-t) / u) + Ba * (1 - exp ((-t) / u))) _ t :=
    (((hasDerivAt_id' _).fun_neg.div_const u).exp.const_mul Bs).fun_add ((((hasDerivAt_id' _).fun_neg.div_const u).exp.const_sub 1).const_mul Ba)
  rw [hder.deriv]
  field_simp
  ring

/-- At optical depth zero, the expression for the ray's radiance equals the Planck radiance Bs of the surface. -/
theorem ray_radiance_at_zero_depth_eq_surface_radiance (u Bs Ba : ℝ) (hu : 0 < u) (hBs : 0 < Bs) (hBa : 0 < Ba) :
    Bs * exp ((-0) / u) + Ba * (1 - exp ((-0) / u)) = Bs := by
  norm_num

/-- For t > 0, the derivative of the relative error bound ε(t) = (t/2)(1 + ln(2/t)) with respect to the layer's vertical optical depth t is ln(2/t)/2. -/
theorem deriv_thin_layer_error_bound (t : ℝ) (ht : 0 < t) :
    deriv (fun t ↦ t / 2 * (1 + log (2 / t))) t = log (2 / t) / 2 := by
  have hder : HasDerivAt (fun t ↦ t / 2 * (1 + log (2 / t))) _ t :=
    ((hasDerivAt_id' _).div_const 2).fun_mul ((((hasDerivAt_const _ 2).fun_div (hasDerivAt_id' _) (by positivity)).log (by positivity)).const_add 1)
  rw [hder.deriv]
  field_simp
  ring

end RadianceThroughAnIsothermalSfLayer
